import Mathlib

/-!
# Erase saturation in a SONOS cell: gate-side field and current balance

A planar SONOS cell is erased by a voltage Vs across its dielectrics: holes tunnel from the channel and electrons from the gate into a charge sheet in the nitride. The sheet's equivalent oxide distances from channel and gate are ds and dg, and uq is the threshold voltage measured from that of the uncharged cell. The equivalent oxide fields on the channel and gate sides are Es = (Vs + uq)/(ds + dg) and Eg = (Vs − uq·ds/dg)/(ds + dg). The hole and electron current densities are assumed to follow Fowler–Nordheim laws, Jh = ah·Es²·exp(−bh/Es) and Je = ae·Eg²·exp(−be/Eg), with constant prefactors ah, ae and characteristic fields bh, be; rs denotes bh/be. The erase saturates when Jh = Je. Equating only the exponents gives the saturation threshold Vs·(rs − 1)·dg/(rs·ds + dg).
-/

open Real

namespace EraseSaturationInASonosCell

/-- At the threshold Vs·(rs − 1)·dg/(rs·ds + dg), the saturation level to exponential accuracy, the equivalent oxide field on the gate side equals Vs/(rs·ds + dg). -/
theorem gate_side_field_at_exponential_saturation_threshold (Vs ds dg rs : ℝ) (hVs : 0 < Vs) (hds : 0 < ds) (hdg : 0 < dg) (hrs : 0 < rs) :
    (Vs - Vs * (rs - 1) * dg / (rs * ds + dg) * ds / dg) / (ds + dg) = Vs / (rs * ds + dg) := by
  field_simp
  ring

/-- At a fixed positive threshold uq and with Eg ≠ 0, the derivative of ln(Jh/Je) = ln(ah·Es²) − bh/Es − ln(ae·Eg²) + be/Eg with respect to the erase voltage Vs is [2(Eg/Es − 1)/Eg + (be/Eg²)((bh/be)(Eg/Es)² − 1)]/(ds + dg). -/
theorem deriv_log_current_ratio_wrt_erase_voltage (Vs uq ds dg bh be ah ae Eg Es : ℝ) (hVs : 0 < Vs) (huq : 0 < uq) (hds : 0 < ds)
    (hdg : 0 < dg) (hbh : 0 < bh) (hbe : 0 < be) (hah : 0 < ah) (hae : 0 < ae)
    (hne : (Vs - uq * ds / dg) / (ds + dg) ≠ 0) (hne1 : Eg ≠ 0) (hne2 : Eg ^ 2 ≠ 0)
    (eEg : Eg = (Vs - uq * ds / dg) / (ds + dg)) (eEs : Es = (Vs + uq) / (ds + dg)) :
    deriv (fun Vs ↦ log (ah * ((Vs + uq) / (ds + dg)) ^ 2) - bh / ((Vs + uq) / (ds + dg)) - log (ae * ((Vs - uq * ds / dg) / (ds + dg)) ^ 2) + be / ((Vs - uq * ds / dg) / (ds + dg))) Vs = (2 * (Eg / Es - 1) / Eg + be / Eg ^ 2 * (bh / be * (Eg / Es) ^ 2 - 1)) / (ds + dg) := by
  subst eEs eEg
  have hder : HasDerivAt (fun Vs ↦ log (ah * ((Vs + uq) / (ds + dg)) ^ 2) - bh / ((Vs + uq) / (ds + dg)) - log (ae * ((Vs - uq * ds / dg) / (ds + dg)) ^ 2) + be / ((Vs - uq * ds / dg) / (ds + dg))) _ Vs :=
    ((((((((hasDerivAt_id' _).add_const uq).div_const (ds + dg)).fun_pow 2).const_mul ah).log (by positivity)).fun_sub ((hasDerivAt_const _ bh).fun_div (((hasDerivAt_id' _).add_const uq).div_const (ds + dg)) (by positivity))).fun_sub ((((((hasDerivAt_id' _).sub_const (uq * ds / dg)).div_const (ds + dg)).fun_pow 2).const_mul ae).log (by positivity))).fun_add ((hasDerivAt_const _ be).fun_div (((hasDerivAt_id' _).sub_const (uq * ds / dg)).div_const (ds + dg)) hne)
  rw [hder.deriv]
  grind

end EraseSaturationInASonosCell
